import Mathlib

/-!
# Energy barriers and thermal disturbs of a half-selected magnetic memory cell

A single-domain cell with uniaxial anisotropy constant K and volume V feels one write line's field. Its moment turns coherently; th is its angle to the easy axis, with stored state th = 0. g is the field divided by the anisotropy field (physically 0 < g < 1). In units of KV, the energy is sin²(th) + 2g·cos(th) for an easy-axis field opposing the stored state, and sin²(th) − 2g·sin(th) for a hard-axis field. In both cases the escape barrier is (1 − g)².

With d = KV/(k_BT), escape is assumed to follow the Arrhenius rate a = f₀·exp(−d(1 − g)²), where f₀ is the attempt rate; b is the return rate. t is the total exposure time, and pt the probability of the wrong state after it, neglecting flips between pulses. For a·t ≪ 1, N independent cells have about N·a·t disturbed bits.
-/

open Real

namespace EnergyBarriersAndThermalDisturbsOf

/-- For an easy-axis field opposing the stored state, the derivative of the reduced energy with respect to the angle th is 2·sin(th)·(cos(th) − g), for positive th and g. -/
theorem easy_axis_energy_slope (th g : ℝ) (hth : 0 < th) (hg : 0 < g) :
    deriv (fun th ↦ (sin th) ^ 2 + 2 * g * cos th) th = 2 * sin th * (cos th - g) := by
  have hder : HasDerivAt (fun th ↦ (sin th) ^ 2 + 2 * g * cos th) _ th :=
    ((hasDerivAt_id' _).sin.fun_pow 2).fun_add ((hasDerivAt_id' _).cos.const_mul (2 * g))
  rw [hder.deriv]
  ring

/-- For a hard-axis field, the derivative of the reduced energy with respect to the angle th is 2·cos(th)·(sin(th) − g), for positive th and g. -/
theorem hard_axis_energy_slope (th g : ℝ) (hth : 0 < th) (hg : 0 < g) :
    deriv (fun th ↦ (sin th) ^ 2 - 2 * g * sin th) th = 2 * cos th * (sin th - g) := by
  have hder : HasDerivAt (fun th ↦ (sin th) ^ 2 - 2 * g * sin th) _ th :=
    ((hasDerivAt_id' _).sin.fun_pow 2).fun_sub ((hasDerivAt_id' _).sin.const_mul (2 * g))
  rw [hder.deriv]
  ring

/-- For positive rates and exposure time, the wrong-state probability pt = a/(a + b)·(1 − exp(−(a + b)t)) satisfies the two-state rate equation: its derivative with respect to t is a(1 − pt) − b·pt. -/
theorem error_probability_solves_rate_equation (a b t pt : ℝ) (ha : 0 < a) (hb : 0 < b) (ht : 0 < t)
    (ept : pt = a / (a + b) * (1 - exp ((-(a + b)) * t))) :
    deriv (fun t ↦ a / (a + b) * (1 - exp ((-(a + b)) * t))) t = a * (1 - pt) - b * pt := by
  subst ept
  have hder : HasDerivAt (fun t ↦ a / (a + b) * (1 - exp ((-(a + b)) * t))) _ t :=
    (((hasDerivAt_id' _).const_mul (-(a + b))).exp.const_sub 1).const_mul (a / (a + b))
  rw [hder.deriv]
  field_simp
  ring

/-- The reduced barriers (1 + g)² and (1 − g)², those of the higher and the lower pass under a hard-axis field, differ by 4g. -/
theorem barrier_difference_eq_four_times_field (g : ℝ) (hg : 0 < g) :
    (1 + g) ^ 2 - (1 - g) ^ 2 = 4 * g := by
  ring

/-- At fixed thermal stability d, the derivative of the Arrhenius exponent −d(1 − g)² with respect to the reduced field g is 2d(1 − g). -/
theorem arrhenius_exponent_field_slope (g d : ℝ) (hg : 0 < g) (hd : 0 < d) :
    deriv (fun g ↦ (-d) * (1 - g) ^ 2) g = 2 * d * (1 - g) := by
  have hder : HasDerivAt (fun g ↦ (-d) * (1 - g) ^ 2) _ g :=
    (((hasDerivAt_id' _).const_sub 1).fun_pow 2).const_mul (-d)
  rw [hder.deriv]
  ring

end EnergyBarriersAndThermalDisturbsOf
